import Mathlib

/-!
# Grand potential and capacitance of an electrode at constant electronic chemical potential

An electrode exchanges electrons at chemical potential μ; es is the elementary charge. For two spin orbitals, m is μ, b=1/kT, x the orbital energy, u the electron repulsion, w1 and w2 the one- and two-electron Boltzmann factors, Zs the grand partition function, Ns the mean electron number.

Near neutrality the free energy is taken as A=Az+μ₀q+q²/(2Cs), with Cs=∂q/∂μ, excess electron number q=Cs(μ−μ₀), μ=−es·Us and μ₀=−es·Uz. Us is the electrode potential, Uz the potential of zero charge, Az and Nz the neutral electrode's free energy and electron number, OtU the shifted grand potential A−μ(Nz+q)+μNz.

In a capacitor model of adsorbed CO, μ is a constant minus es times the metal's electrostatic potential. There u is the gap width, ep the permittivity, x the bond extension and, per molecule, Sa is the area, qs the excess electron number, zr·es·x the dipole change.
-/

open Real

namespace GrandPotentialAndCapacitanceOfAn

/-- For two spin orbitals of equal energy x with repulsion u, and positive m, x, b and u, the derivative of the grand potential −ln(Zs)/b with respect to the chemical potential m is minus the mean electron number Ns. -/
theorem two_orbital_grand_potential_slope_eq_neg_electron_number (m x b u w1 w2 Zs Ns : ℝ) (hm : 0 < m) (hx : 0 < x) (hb : 0 < b) (hu : 0 < u)
    (ew1 : w1 = exp ((-b) * (x - m))) (ew2 : w2 = exp ((-b) * (2 * x + u - 2 * m)))
    (eZs : Zs = 1 + 2 * w1 + w2) (eNs : Ns = (2 * w1 + 2 * w2) / Zs) :
    deriv (fun m ↦ (-log (1 + 2 * exp ((-b) * (x - m)) + exp ((-b) * (2 * x + u - 2 * m)))) / b) m = -Ns := by
  subst eNs eZs ew2 ew1
  have hder : HasDerivAt (fun m ↦ (-log (1 + 2 * exp ((-b) * (x - m)) + exp ((-b) * (2 * x + u - 2 * m)))) / b) _ m :=
    (((((((hasDerivAt_id' _).const_sub x).const_mul (-b)).exp.const_mul 2).const_add 1).fun_add ((((hasDerivAt_id' _).const_mul 2).const_sub (2 * x + u)).const_mul (-b)).exp).log (by positivity)).fun_neg.div_const b
  rw [hder.deriv]
  field_simp

/-- With the free energy quadratic in the excess electron number, the shifted grand potential is the downward parabola Az − es²·Cs·(Us − Uz)²/2 in the electrode potential. -/
theorem shifted_grand_potential_is_parabola_about_zero_charge_potential (Cs Us Uz Az Nz es OtU : ℝ) (hCs : 0 < Cs) (hAz : 0 < Az) (hNz : 0 < Nz) (hes : 0 < es)
    (eOtU : OtU = Az + (-es) * Uz * (Cs * ((-es) * Us - (-es) * Uz)) + (Cs * ((-es) * Us - (-es) * Uz)) ^ 2 / (2 * Cs) - (-es) * Us * (Nz + Cs * ((-es) * Us - (-es) * Uz)) + (-es) * Us * Nz) :
    OtU = Az - es ^ 2 * Cs * (Us - Uz) ^ 2 / 2 := by
  subst eOtU
  field_simp
  ring

/-- With the same quadratic free energy, minus the derivative of the shifted grand potential with respect to the electrode potential equals es²·Cs·(Us − Uz), the charge of the electrode. -/
theorem neg_slope_of_shifted_grand_potential_is_linear_in_potential (Cs Us Uz Az Nz es : ℝ) (hCs : 0 < Cs) (hAz : 0 < Az) (hNz : 0 < Nz) (hes : 0 < es) :
    -deriv (fun Us ↦ Az + (-es) * Uz * (Cs * ((-es) * Us - (-es) * Uz)) + (Cs * ((-es) * Us - (-es) * Uz)) ^ 2 / (2 * Cs) - (-es) * Us * (Nz + Cs * ((-es) * Us - (-es) * Uz)) + (-es) * Us * Nz) Us = es ^ 2 * Cs * (Us - Uz) := by
  have hder : HasDerivAt (fun Us ↦ Az + (-es) * Uz * (Cs * ((-es) * Us - (-es) * Uz)) + (Cs * ((-es) * Us - (-es) * Uz)) ^ 2 / (2 * Cs) - (-es) * Us * (Nz + Cs * ((-es) * Us - (-es) * Uz)) + (-es) * Us * Nz) _ Us :=
    ((((((((hasDerivAt_id' _).const_mul (-es)).sub_const ((-es) * Uz)).const_mul Cs).const_mul ((-es) * Uz)).const_add Az).fun_add ((((((hasDerivAt_id' _).const_mul (-es)).sub_const ((-es) * Uz)).const_mul Cs).fun_pow 2).div_const (2 * Cs))).fun_sub (((hasDerivAt_id' _).const_mul (-es)).fun_mul (((((hasDerivAt_id' _).const_mul (-es)).sub_const ((-es) * Uz)).const_mul Cs).const_add Nz))).fun_add (((hasDerivAt_id' _).const_mul (-es)).mul_const Nz)
  rw [hder.deriv]
  field_simp
  ring

/-- In the capacitor model at a fixed positive bond extension, the reciprocal of the derivative of the chemical potential with respect to the excess electron number, assumed nonzero, is ep·Sa/(es²·u). This is the plate capacitance per molecule divided by es². -/
theorem capacitor_model_inverse_slope_of_chemical_potential_in_electron_number (x u qs es ep Sa zr : ℝ) (hx : 0 < x) (hu : 0 < u) (hes : 0 < es) (hep : 0 < ep)
    (hSa : 0 < Sa)
    (hne : deriv (fun qs ↦ (-es) * ((-es) * qs * u - zr * es * x) / (ep * Sa)) qs ≠ 0) :
    1 / deriv (fun qs ↦ (-es) * ((-es) * qs * u - zr * es * x) / (ep * Sa)) qs = ep * Sa / (es ^ 2 * u) := by
  have hder : HasDerivAt (fun qs ↦ (-es) * ((-es) * qs * u - zr * es * x) / (ep * Sa)) _ qs :=
    (((((hasDerivAt_id' _).const_mul (-es)).mul_const u).sub_const (zr * es * x)).const_mul (-es)).div_const (ep * Sa)
  rw [hder.deriv]
  field_simp

/-- In the capacitor model at fixed excess electron number, the derivative of the chemical potential with respect to the bond extension, taken at positive x, is zr·es²/(ep·Sa). -/
theorem capacitor_model_chemical_potential_shift_per_bond_extension (x u qs es ep Sa zr : ℝ) (hx : 0 < x) (hu : 0 < u) (hes : 0 < es) (hep : 0 < ep)
    (hSa : 0 < Sa) :
    deriv (fun x ↦ (-es) * ((-es) * qs * u - zr * es * x) / (ep * Sa)) x = zr * es ^ 2 / (ep * Sa) := by
  have hder : HasDerivAt (fun x ↦ (-es) * ((-es) * qs * u - zr * es * x) / (ep * Sa)) _ x :=
    ((((hasDerivAt_id' _).const_mul (zr * es)).const_sub ((-es) * qs * u)).const_mul (-es)).div_const (ep * Sa)
  rw [hder.deriv]
  ring

end GrandPotentialAndCapacitanceOfAn
